import Mathlib

/-!
# Midpoint Green's function for acceptor charge in a short silicon fin

In a silicon fin, the cross-section-averaged potential φ is modelled by φ″ − φ/a² = −ρ/ε, with φ fixed at source and drain. Here a > 0 is the electrostatic scale length, b > 0 the channel length, x the distance from the source, ρ the acceptor charge density and ε the permittivity; primes denote derivatives in x. An acceptor of charge −q at x shifts the midpoint potential by −q·g(x)/(εA), where A is the cross-section area. The Green's function g obeys g″ − g/a² = −δ(x − b/2) with g(0) = g(b) = 0, so its slope must drop by 1 at the midpoint. Its left branch (x ≤ b/2) is a·sinh(x/a)/(2 cosh(b/(2a))), and its right branch (x ≥ b/2) is a·sinh((b − x)/a)/(2 cosh(b/(2a))). The theorems concern these explicit expressions at x = b/2.
-/

open Real

namespace MidpointGreenSFunctionForAcceptor

/-- At the channel midpoint x = b/2, the slope of the left branch of the Green's function minus the slope of the right branch equals 1. -/
theorem green_function_slope_drops_by_one_at_midpoint (a b : ℝ) (ha : 0 < a) (hb : 0 < b) :
    deriv (fun x ↦ a * sinh (x / a) / (2 * cosh (b / (2 * a)))) (b / 2) - deriv (fun x ↦ a * sinh ((b - x) / a) / (2 * cosh (b / (2 * a)))) (b / 2) = 1 := by
  have hder1 : HasDerivAt (fun x ↦ a * sinh (x / a) / (2 * cosh (b / (2 * a)))) _ (b / 2) :=
    (((hasDerivAt_id' _).div_const a).sinh.const_mul a).div_const (2 * cosh (b / (2 * a)))
  have hder2 : HasDerivAt (fun x ↦ a * sinh ((b - x) / a) / (2 * cosh (b / (2 * a)))) _ (b / 2) :=
    ((((hasDerivAt_id' _).const_sub b).div_const a).sinh.const_mul a).div_const (2 * cosh (b / (2 * a)))
  rw [hder1.deriv, hder2.deriv]
  field_simp
  ring

/-- The left branch of the Green's function takes the value a·tanh(b/(2a))/2 at the channel midpoint x = b/2. -/
theorem green_function_value_at_midpoint (a b : ℝ) (ha : 0 < a) (hb : 0 < b) :
    a * sinh (b / 2 / a) / (2 * cosh (b / (2 * a))) = a * tanh (b / (2 * a)) / 2 := by
  rw [Real.tanh_eq_sinh_div_cosh]
  field_simp

end MidpointGreenSFunctionForAcceptor
